import Mathlib

/-!
# Linear-parabolic law for etching a buried oxide in HF

Aqueous HF etches the buried oxide of a silicon-on-insulator wafer sideways, opening a channel of length dd, zero at time t = 0. The etch front is plane, the walls are inert and the liquid is at rest. HF diffuses with constant coefficient DD from the mouth, held at the bath concentration CC, to the front, where its concentration is Cₛ. The front advances at velocity kk·Cₛ, with constant kk, and consumes bb moles of HF per unit volume of oxide. The quasi-steady approximation neglects HF stored in the liquid, so the concentration profile is linear and the diffusive flux equals the consumption at the front. The initial front velocity is vv = kk·CC, and ll = DD/(bb·kk) is the channel length at which Cₛ = CC/2. The quasi-steady time to reach length dd is dd/(kk·CC) + bb·dd²/(2·DD·CC). All quantities in the theorems are positive.
-/

open Real

namespace LinearParabolicLawForEtchingA

/-- With the front concentration Cₛ = CC/(1 + bb·kk·dd/DD), the diffusive flux DD·(CC − Cₛ)/dd equals the rate bb·kk·Cₛ at which HF is consumed per unit area of the front. -/
theorem front_concentration_balances_diffusion_and_consumption (dd kk DD bb CC : ℝ) (hdd : 0 < dd) (hkk : 0 < kk) (hDD : 0 < DD) (hbb : 0 < bb)
    (hCC : 0 < CC) :
    DD * (CC - CC / (1 + bb * kk * dd / DD)) / dd = bb * kk * CC / (1 + bb * kk * dd / DD) := by
  field_simp
  ring

/-- For t > 0, the channel length d(t) = ll·(√(1 + 2·vv·t/ll) − 1) has time derivative vv/(1 + d(t)/ll), where this denominator is assumed nonzero. -/
theorem channel_length_satisfies_front_velocity_equation (t vv ll : ℝ) (ht : 0 < t) (hvv : 0 < vv) (hll : 0 < ll)
    (hne : 1 + ll * (√(1 + 2 * vv * t / ll) - 1) / ll ≠ 0) :
    deriv (fun t ↦ ll * (√(1 + 2 * vv * t / ll) - 1)) t = vv / (1 + ll * (√(1 + 2 * vv * t / ll) - 1) / ll) := by
  have hder : HasDerivAt (fun t ↦ ll * (√(1 + 2 * vv * t / ll) - 1)) _ t :=
    ((((((hasDerivAt_id' _).const_mul (2 * vv)).div_const ll).const_add 1).sqrt (by positivity)).sub_const 1).const_mul ll
  rw [hder.deriv]
  grind

/-- The time dd²/(2·DD), divided by the quasi-steady time to reach length dd, equals (CC/bb)·dd/(dd + 2·DD/(bb·kk)). -/
theorem ratio_of_diffusion_time_to_quasi_steady_time (dd kk DD bb CC : ℝ) (hdd : 0 < dd) (hkk : 0 < kk) (hDD : 0 < DD) (hbb : 0 < bb)
    (hCC : 0 < CC) :
    dd ^ 2 / (2 * DD) / (dd / (kk * CC) + bb * dd ^ 2 / (2 * DD * CC)) = CC / bb * dd / (dd + 2 * DD / (bb * kk)) := by
  field_simp
  ring

end LinearParabolicLawForEtchingA
